import Mathlib

/-!
# Charging of a DRAM storage node in weak inversion

A DRAM storage node of constant capacitance C is charged from a bitline through a long n-channel transistor in weak inversion. Wordline, body and bitline are held at fixed voltages, and the temperature is constant. The electrons are nondegenerate with constant mobility, and the transistor is quasi-static. The current into the node is then proportional to e^(−V/v) − e^(−U/v), where V is the node voltage, U the bitline voltage and v = k_B·T/q the thermal voltage. At time zero the node voltage is V₁ < U and the current is I₁.

In the theorems, x is the time divided by C·v/I₁, and B is e^((U − V₁)/v) − 1. The symbol yx is the value at x of e^((V − V₁)/v), given by the solution 1 + B·(1 − e^(−x/B)).
-/

open Real

namespace ChargingOfADramStorageNode

/-- For x > 0, the expression 1 + B·(1 − e^(−x/B)) for the exponential of the scaled voltage rise satisfies the linear charging equation: its derivative with respect to x is (B + 1 − yx)/B. -/
theorem exp_node_voltage_satisfies_linear_charging_equation (x B yx : ℝ) (hx : 0 < x) (hB : 0 < B) (eyx : yx = 1 + B * (1 - exp ((-x) / B))) :
    deriv (fun x ↦ 1 + B * (1 - exp ((-x) / B))) x = (B + 1 - yx) / B := by
  subst eyx
  have hder : HasDerivAt (fun x ↦ 1 + B * (1 - exp ((-x) / B))) _ x :=
    ((((hasDerivAt_id' _).fun_neg.div_const B).exp.const_sub 1).const_mul B).const_add 1
  rw [hder.deriv]
  ring

/-- For x > 0, the scaled voltage rise (V − V₁)/v = ln(1 + B·(1 − e^(−x/B))) satisfies the charging equation: its derivative with respect to x equals the transistor current divided by its initial value, (1/yx − 1/(B + 1))/(1 − 1/(B + 1)). -/
theorem node_voltage_satisfies_charging_equation (x B yx : ℝ) (hx : 0 < x) (hB : 0 < B) (hne : 1 - 1 / (B + 1) ≠ 0) (hne1 : yx ≠ 0)
    (eyx : yx = 1 + B * (1 - exp ((-x) / B))) :
    deriv (fun x ↦ log (1 + B * (1 - exp ((-x) / B)))) x = (1 / yx - 1 / (B + 1)) / (1 - 1 / (B + 1)) := by
  subst eyx
  have hder : HasDerivAt (fun x ↦ log (1 + B * (1 - exp ((-x) / B)))) _ x :=
    (((((hasDerivAt_id' _).fun_neg.div_const B).exp.const_sub 1).const_mul B).const_add 1).log (by positivity)
  rw [hder.deriv]
  grind

end ChargingOfADramStorageNode
